import Mathlib

/-!
# Kirchhoff transform for a laser-heated solid with conductivity k(T) = a/(T − T_k)

A steady laser beam heats a GaAs half-space with no surface losses and conductivity k(T) = As/(T − Tks), where As and Tks are fitted constants. With substrate temperature T₀, set Ds = T₀ − Tks and k₀ = k(T₀) = As/Ds. The Kirchhoff transform gives the temperature T = Tks + Ds·exp(θ/Ds), where θ is the rise computed with constant conductivity k₀.

In the first theorem, x is a position coordinate and θ = sin x is a test profile. In the second, b is the power absorbed from a surface point source, x the distance from it, and θ = b/(2π·k₀·x). In the third, y is T₀ and b = Pₐ/(√(2π)·w) for a Gaussian beam of absorbed power Pₐ and 1/e² intensity radius w; the linear peak rise is taken as b/k₀.
-/

open Real

namespace KirchhoffTransformForALaserHeated

/-- For the test profile θ = sin x and x > 0, the transformed temperature satisfies k(T)·dT/dx = k₀·cos x, which is k₀·dθ/dx. -/
theorem kirchhoff_preserves_flux_for_sine_profile (x As Tks Ds : ℝ) (hx : 0 < x) (hAs : 0 < As) (hTks : 0 < Tks) (hDs : 0 < Ds) :
    As / (Ds * exp (sin x / Ds)) * deriv (fun x ↦ Tks + Ds * exp (sin x / Ds)) x = As / Ds * cos x := by
  have hder : HasDerivAt (fun x ↦ Tks + Ds * exp (sin x / Ds)) _ x :=
    (((hasDerivAt_id' _).sin.div_const Ds).exp.const_mul Ds).const_add Tks
  rw [hder.deriv]
  field_simp

/-- For the transformed point-source temperature T = Tks + Ds·exp(b/(2π·As·x)), the outward heat flow −2π·x²·k(T)·dT/dx through a hemisphere of any radius x > 0 equals the power b. -/
theorem point_source_heat_flow_through_hemisphere_eq_power (x b As Tks Ds : ℝ) (hx : 0 < x) (hb : 0 < b) (hAs : 0 < As) (hTks : 0 < Tks)
    (hDs : 0 < Ds) :
    (-2) * π * x ^ 2 * As / (Ds * exp (b / (2 * π * As * x))) * deriv (fun x ↦ Tks + Ds * exp (b / (2 * π * As * x))) x = b := by
  have hder : HasDerivAt (fun x ↦ Tks + Ds * exp (b / (2 * π * As * x))) _ x :=
    (((hasDerivAt_const _ b).fun_div ((hasDerivAt_id' _).const_mul (2 * π * As)) (by positivity)).exp.const_mul Ds).const_add Tks
  rw [hder.deriv]
  field_simp
  ring

/-- With b and the conductivity law held fixed, the peak temperature Tks + (y − Tks)·exp((b/k₀)/(y − Tks)), where k₀ = As/(y − Tks), has derivative exp(b/As) with respect to the substrate temperature y, for y ≠ Tks. -/
theorem deriv_peak_temperature_wrt_substrate_temperature (y b As Tks : ℝ) (hy : 0 < y) (hb : 0 < b) (hAs : 0 < As) (hTks : 0 < Tks)
    (hne : y - Tks ≠ 0) (hne1 : As / (y - Tks) ≠ 0) :
    deriv (fun y ↦ Tks + (y - Tks) * exp (b / (As / (y - Tks)) / (y - Tks))) y = exp (b / As) := by
  have hder : HasDerivAt (fun y ↦ Tks + (y - Tks) * exp (b / (As / (y - Tks)) / (y - Tks))) _ y :=
    (((hasDerivAt_id' _).sub_const Tks).fun_mul (((hasDerivAt_const _ b).fun_div ((hasDerivAt_const _ As).fun_div ((hasDerivAt_id' _).sub_const Tks) hne) hne1).fun_div ((hasDerivAt_id' _).sub_const Tks) hne).exp).const_add Tks
  rw [hder.deriv]
  field_simp
  ring

end KirchhoffTransformForALaserHeated
